import Mathlib

/-!
# Heavy-lepton loop in g−2: steps toward the x⁴ ln x correction

A loop of a heavy lepton (mass M) contributes (α/π)²A to the anomalous magnetic moment of a light lepton (mass m). Both are pointlike, with spin 1/2 and unit charge, and x = m/M < 1. The spacelike representation with one-loop vacuum polarisation gives A = 2∫₀¹ z(1−z)F(ep) dz, where ep = x²z(1−z) and F(ep) = ∫₀¹ (1−y) ln(1+ep·y²/(1−y)) dy. The variable y parametrises the photon's squared four-momentum, −m²y²/(1−y).

Expanding the logarithm first produces, at second order, the divergent integral of y⁴/(1−y). Without expansion, dF/d(ep) = 1/3 − ep∫₀¹ (y⁴/D) dy, with D = 1−y+ep·y². This leads to A = x²/45 + x⁴(ln x/70 + 9/140²) − ρ, where bounding the remainder ρ involves integrating −6·ep²·ln ep over ep. In the code, log is the natural logarithm.
-/

open Real

namespace HeavyLeptonLoopInGSteps

/-- For y > 0 and y ≠ 1, the second-order integrand y⁴/(1−y) equals the pole term 1/(1−y) minus the polynomial 1 + y + y² + y³. -/
theorem second_order_integrand_eq_pole_sub_polynomial (y : ℝ) (hy : 0 < y) (hne : 1 - y ≠ 0) :
    y ^ 4 / (1 - y) = 1 / (1 - y) - (1 + y + y ^ 2 + y ^ 3) := by
  field_simp
  ring

/-- For y > 0, ep > 0 and D = 1 − y + ep·y² ≠ 0, the integrand y⁴/D equals (1 − 2·ep·y)/D − S + ep·(2y + y²S)/D, where S = 1 + y + y² + y³. -/
theorem unexpanded_integrand_decomposition (y ep : ℝ) (hy : 0 < y) (hep : 0 < ep) (hne : 1 - y + ep * y ^ 2 ≠ 0) :
    y ^ 4 / (1 - y + ep * y ^ 2) = (1 - 2 * ep * y) / (1 - y + ep * y ^ 2) - (1 + y + y ^ 2 + y ^ 3) + ep * (2 * y + y ^ 2 * (1 + y + y ^ 2 + y ^ 3)) / (1 - y + ep * y ^ 2) := by
  grind

/-- For ep > 0, the derivative of ep³(2/3 − 2 ln ep) with respect to ep is −6·ep²·ln ep, the function integrated in bounding the remainder. -/
theorem antiderivative_for_remainder_bound (ep : ℝ) (hep : 0 < ep) :
    deriv (fun ep ↦ ep ^ 3 * (2 / 3 - 2 * log ep)) ep = (-6) * ep ^ 2 * log ep := by
  have hder : HasDerivAt (fun ep ↦ ep ^ 3 * (2 / 3 - 2 * log ep)) _ ep :=
    ((hasDerivAt_id' _).fun_pow 3).fun_mul ((((hasDerivAt_id' _).log (by positivity)).const_mul 2).const_sub (2 / 3))
  rw [hder.deriv]
  field_simp
  ring

/-- For a mass ratio x > 0, the correction x⁴(ln x/70 + 9/140²) divided by the leading term x²/45 equals x²((9/14) ln x + 81/3920). -/
theorem first_correction_relative_to_leading_term (x : ℝ) (hx : 0 < x) :
    x ^ 4 * (log x / 70 + 9 / 140 ^ 2) / (x ^ 2 / 45) = x ^ 2 * (9 * log x / 14 + 81 / 3920) := by
  field_simp
  ring

end HeavyLeptonLoopInGSteps
